import Mathlib

/-!
# Gas slip in a pore and the vapour pressure under a sintering die

A porous layer between a circular die and a substrate releases vapour steadily and uniformly. Its faces are sealed and its rim is open. The vapour is an ideal gas at uniform temperature and flows by Darcy's law.

A pore is modelled as a straight circular tube of radius s with slow, fully developed flow. In it, y is the distance from the axis, eta the viscosity, Gp the size of the pressure gradient along the tube, and el the slip length. The axial velocity is Gp(s² − y² + 2·el·s)/(4·eta).

For the layer, q is the absolute pressure at the rim, and A is the square of the centre pressure without slip minus q². Slip multiplies the permeability at pressure p by 1 + b/p, where b is a constant pressure. The centre pressure is then −b + √((q + b)² + A).
-/

open Real

namespace GasSlipInAPoreAnd

/-- For the velocity profile with slip, minus the viscosity times the derivative of the velocity with respect to y equals Gp·y/2. This is the force balance in the tube. -/
theorem slip_velocity_profile_satisfies_force_balance (y s el eta Gp : ℝ) (hy : 0 < y) (hs : 0 < s) (hel : 0 < el) (heta : 0 < eta)
    (hGp : 0 < Gp) :
    (-eta) * deriv (fun y ↦ Gp * (s ^ 2 - y ^ 2 + 2 * el * s) / (4 * eta)) y = Gp * y / 2 := by
  have hder : HasDerivAt (fun y ↦ Gp * (s ^ 2 - y ^ 2 + 2 * el * s) / (4 * eta)) _ y :=
    (((((hasDerivAt_id' _).fun_pow 2).const_sub (s ^ 2)).add_const (2 * el * s)).const_mul Gp).div_const (4 * eta)
  rw [hder.deriv]
  field_simp
  ring

/-- At the tube wall, the gas velocity equals minus the slip length times the derivative of the velocity with respect to the distance from the axis. -/
theorem velocity_profile_satisfies_wall_slip_condition (s el eta Gp : ℝ) (hs : 0 < s) (hel : 0 < el) (heta : 0 < eta) (hGp : 0 < Gp) :
    Gp * (s ^ 2 - s ^ 2 + 2 * el * s) / (4 * eta) = (-el) * deriv (fun y ↦ Gp * (s ^ 2 - y ^ 2 + 2 * el * s) / (4 * eta)) s := by
  have hder : HasDerivAt (fun y ↦ Gp * (s ^ 2 - y ^ 2 + 2 * el * s) / (4 * eta)) _ s :=
    (((((hasDerivAt_id' _).fun_pow 2).const_sub (s ^ 2)).add_const (2 * el * s)).const_mul Gp).div_const (4 * eta)
  rw [hder.deriv]
  ring

/-- At b = 0, the derivative of the centre pressure with respect to b, with q and A fixed, is −(√(q² + A) − q)/√(q² + A). This is minus the ratio of the overpressure without slip to the centre pressure without slip. -/
theorem deriv_centre_pressure_at_zero_slip (q A : ℝ) (hq : 0 < q) (hA : 0 < A) :
    deriv (fun b ↦ (-b) + √((q + b) ^ 2 + A)) 0 = (-(√(q ^ 2 + A) - q)) / √(q ^ 2 + A) := by
  have hder : HasDerivAt (fun b ↦ (-b) + √((q + b) ^ 2 + A)) _ 0 :=
    (hasDerivAt_id' _).fun_neg.fun_add (((((hasDerivAt_id' _).const_add q).fun_pow 2).add_const A).sqrt (by positivity))
  rw [hder.deriv]
  field_simp
  ring

end GasSlipInAPoreAnd
